import Mathlib

/-!
# Two electrons in a harmonic quantum dot: exact and Hartree–Fock ground states of the Moshinsky model

Two electrons in a three-dimensional parabolic well of frequency ω₀ interact through the pair potential k·r₁₂²/2, where r₁₂ is their separation. Units are ħω₀ for energy, ω₀ for frequency and √(ħ/(mω₀)) for length, with m the effective mass. Theorems containing the coupling k assume k > 0 (attraction). x and y are the two electrons' coordinates along one Cartesian axis.

The following is taken as given. The centre of mass has frequency 1, the relative motion u = √(1+2k), and the Hartree–Fock orbital a = √(1+k). The exact and Hartree–Fock ground-state energies are 3(1+u)/2 and 3a, and the corresponding mean-square separations are 3/u and 3/a. Two oscillator ground states with frequency ratio r have squared overlap f(r)³, where f(r) = 2√r/(1+r). The weight of the Hartree–Fock state in the exact state is W = f(a)³·f(u/a)³ = [4a√u/((1+a)(u+a))]³.
-/

open Real

namespace TwoElectronsInAHarmonicQuantum

/-- For k > 0, the confinement plus interaction energy along one axis is the sum of two oscillator potentials: one with squared frequency 1 in the centre-of-mass coordinate (x+y)/√2, and one with squared frequency 1+2k in the relative coordinate (x−y)/√2. -/
theorem potential_separates_into_centre_of_mass_and_relative_parts (x y k : ℝ) (hk : 0 < k) :
    (x ^ 2 + y ^ 2) / 2 + k * (x - y) ^ 2 / 2 = ((x + y) / √2) ^ 2 / 2 + (1 + 2 * k) * ((x - y) / √2) ^ 2 / 2 := by
  field_simp
  rw [Real.sq_sqrt (by positivity)]
  ring

/-- For positive frequencies a and u, the expression [4a√u/((1+a)(u+a))]³ for the Hartree–Fock weight equals 64(√u)³a³/((1+a)³(u+a)³). -/
theorem hartree_fock_weight_expanded (a u : ℝ) (ha : 0 < a) (hu : 0 < u) :
    (4 * a * √u / ((1 + a) * (u + a))) ^ 3 = 64 * (√u) ^ 3 * a ^ 3 / ((1 + a) ^ 3 * (u + a) ^ 3) := by
  field_simp
  ring

/-- For k > 0, the squared ratio (1+2k)/(1+k) of the relative-motion frequency to the Hartree–Fock frequency equals 2 − 1/(1+k). -/
theorem squared_ratio_of_relative_to_hartree_fock_frequency (k : ℝ) (hk : 0 < k) :
    (1 + 2 * k) / (1 + k) = 2 - 1 / (1 + k) := by
  field_simp
  ring

/-- For a frequency ratio r > 0, the derivative of the overlap function f(r) = 2√r/(1+r) with respect to r is (1−r)/(√r·(1+r)²). -/
theorem derivative_of_overlap_function (r : ℝ) (hr : 0 < r) :
    deriv (fun r ↦ 2 * √r / (1 + r)) r = (1 - r) / (√r * (1 + r) ^ 2) := by
  have hder : HasDerivAt (fun r ↦ 2 * √r / (1 + r)) _ r :=
    (((hasDerivAt_id' _).sqrt (by positivity)).const_mul 2).fun_div ((hasDerivAt_id' _).const_add 1) (by positivity)
  rw [hder.deriv]
  field_simp
  rw [Real.sq_sqrt (by positivity)]
  ring

/-- For k > 0, twice the derivative of the exact energy 3(1+√(1+2k))/2 with respect to k equals 3/√(1+2k), the expression for the mean-square electron separation in the exact ground state. -/
theorem twice_coupling_derivative_of_exact_energy (k : ℝ) (hk : 0 < k) :
    2 * deriv (fun k ↦ 3 * (1 + √(1 + 2 * k)) / 2) k = 3 / √(1 + 2 * k) := by
  have hder : HasDerivAt (fun k ↦ 3 * (1 + √(1 + 2 * k)) / 2) _ k :=
    ((((((hasDerivAt_id' _).const_mul 2).const_add 1).sqrt (by positivity)).const_add 1).const_mul 3).div_const 2
  rw [hder.deriv]
  ring

/-- For k > 0, twice the derivative of the Hartree–Fock energy 3√(1+k) with respect to k equals 3/√(1+k), the expression for the mean-square electron separation in the Hartree–Fock state. -/
theorem twice_coupling_derivative_of_hartree_fock_energy (k : ℝ) (hk : 0 < k) :
    2 * deriv (fun k ↦ 3 * √(1 + k)) k = 3 / √(1 + k) := by
  have hder : HasDerivAt (fun k ↦ 3 * √(1 + k)) _ k :=
    (((hasDerivAt_id' _).const_add 1).sqrt (by positivity)).const_mul 3
  rw [hder.deriv]
  ring

end TwoElectronsInAHarmonicQuantum
